import Mathlib

/-!
# Two derivatives for radiosity iteration counts and the view factor of a slot

Particles fly without collisions between surface elements. At each impact they stick with probability s, 0 < s < 1, or are re-emitted by the cosine law. The steady flux balance is solved by re-emission sweeps or conjugate gradients. Let g = (1 − s)ρ, where ρ, 0 < ρ ≤ 1, is the largest absolute eigenvalue of the view-factor matrix. The variable t > 0 is defined by cosh t = 1/g. At fixed tolerance, the sufficient number of conjugate-gradient steps divided by that of sweeps is proportional to (ln cosh t)/t.

In an infinitely long slot between parallel walls, u is the height offset, in slot widths, from an emitting point to a point on the opposite wall. The direction φ from the normal, in the cross-section, obeys sin φ = u/√(1 + u²), and the cosine law sends the fraction ½ d(sin φ) into dφ.
-/

open Real

namespace TwoDerivativesForRadiosityIterationCounts

/-- For t > 0, the derivative of ln cosh t, which is ln(1/g), with respect to t is tanh t. -/
theorem deriv_log_cosh_eq_tanh (t : ℝ) (ht : 0 < t) :
    deriv (fun t ↦ log (cosh t)) t = tanh t := by
  have hder : HasDerivAt (fun t ↦ log (cosh t)) _ t :=
    (hasDerivAt_id' _).cosh.log (by positivity)
  rw [hder.deriv]
  rw [Real.tanh_eq_sinh_div_cosh]
  field_simp

/-- The derivative of ½ sin φ = u/(2√(1 + u²)) with respect to the height offset u is ½(1 + u²)^(−3/2), the fraction of re-emitted particles per unit height on the opposite wall. -/
theorem deriv_half_sine_eq_slot_kernel (u : ℝ) (hne : 2 * √(1 + u ^ 2) ≠ 0) (hne1 : (√(1 + u ^ 2)) ^ 3 ≠ 0) :
    deriv (fun u ↦ u / (2 * √(1 + u ^ 2))) u = 1 / (√(1 + u ^ 2)) ^ 3 / 2 := by
  have hder : HasDerivAt (fun u ↦ u / (2 * √(1 + u ^ 2))) _ u :=
    (hasDerivAt_id' _).fun_div (((((hasDerivAt_id' _).fun_pow 2).const_add 1).sqrt (by positivity)).const_mul 2) hne
  rw [hder.deriv]
  field_simp
  rw [Real.sq_sqrt (by positivity)]
  ring

end TwoDerivativesForRadiosityIterationCounts
